import Mathlib

/-!
# Decoupling the small component of a 2×2 Dirac matrix

The normalized elimination of the small component (NESC) maps large components of a one-electron Dirac matrix onto small ones by a decoupling matrix. Here each component has one basis function, so all blocks are real numbers. Atomic units are used, with the rest energy subtracted.

In the first theorem, -vv is the large-component diagonal element (potential energy), -w is the small-component diagonal element (potential energy minus 2c²), bb is the coupling element, en is an energy, and xt is a trial small-to-large ratio. The NESC Hamiltonian is L = −vv + 2·bb·xt − w·xt², and its metric is S = 1 + xt². All five variables are assumed positive.

In the second, cs > 0 is the speed of light c, p > 0 is the momentum magnitude, and xf is the free-particle decoupling ratio. The free Dirac matrix has rows (0, cs·p) and (cs·p, −2cs²).
-/

open Real

namespace DecouplingTheSmallComponentOfA

/-- With K = en + w, the quantity L − en·S equals −vv − en + bb²/K, which does not depend on the trial ratio xt, minus K times the square of the deviation of xt from bb/K. -/
theorem scalar_nesc_completion_of_square (w bb en vv xt : ℝ) (hw : 0 < w) (hbb : 0 < bb) (hen : 0 < en) (hvv : 0 < vv)
    (hxt : 0 < xt) :
    (-vv) + 2 * bb * xt - w * xt ^ 2 - en * (1 + xt ^ 2) = (-vv) - en + bb ^ 2 / (en + w) - (en + w) * (xt - bb / (en + w)) ^ 2 := by
  field_simp
  ring

/-- For xf = cs·p/(cs² + √(cs⁴ + cs²p²)), the vector (1, xf) satisfies the small-component row of the free Dirac eigenvalue equation, with the relativistic kinetic energy √(cs⁴ + cs²p²) − cs² as the energy. -/
theorem free_particle_ratio_satisfies_small_component_equation (p cs xf : ℝ) (hp : 0 < p) (hcs : 0 < cs)
    (exf : xf = cs * p / (cs ^ 2 + √(cs ^ 4 + cs ^ 2 * p ^ 2))) :
    cs * p - 2 * cs ^ 2 * xf = xf * (√(cs ^ 4 + cs ^ 2 * p ^ 2) - cs ^ 2) := by
  subst exf
  field_simp
  ring

end DecouplingTheSmallComponentOfA
